import Mathlib

/-!
# Harned's rule in the Guggenheim model of two salts with a common anion

Two fully dissociated 1:1 salts, B=MX and C=NX, are dissolved in water. Their molalities divided by m° (1 mol/kg) are uB and uC, with total u=uB+uC. Let g be the excess Gibbs energy per mass of water, divided by RT·m°. The logarithms of the mean activity coefficients γB and γC are ½·∂g/∂uB and ½·∂g/∂uC.

The assumed model for g, called gpair, is a Debye–Hückel term gelu, depending on u and a dimensionless constant Aa, plus a sum over ordered ion pairs. The constants lMM, lNN, lXX, lMN, lMX, lNX are the symmetric pair coefficients multiplied by m°. The Guggenheim model keeps only the opposite-charge coefficients lMX and lNX. The electrostatic contributions to ln γ and to φ−1, where φ is the osmotic coefficient, are felu and helu respectively.
-/

open Real

namespace HarnedSRuleInTheGuggenheim

/-- Half the derivative of the electrostatic term gelu = −4·Aa·(u/2 − √u + ln(1 + √u)) with respect to u is the Debye–Hückel expression felu = −Aa·√u/(1 + √u). -/
theorem electrostatic_term_of_log_activity_coefficient (u Aa felu : ℝ) (hu : 0 < u) (hAa : 0 < Aa) (efelu : felu = (-Aa) * √u / (1 + √u)) :
    deriv (fun u ↦ (-4) * Aa * (u / 2 - √u + log (1 + √u))) u / 2 = felu := by
  subst efelu
  have hder : HasDerivAt (fun u ↦ (-4) * Aa * (u / 2 - √u + log (1 + √u))) _ u :=
    ((((hasDerivAt_id' _).div_const 2).fun_sub ((hasDerivAt_id' _).sqrt (by positivity))).fun_add ((((hasDerivAt_id' _).sqrt (by positivity)).const_add 1).log (by positivity))).const_mul ((-4) * Aa)
  rw [hder.deriv]
  field_simp
  ring

/-- The electrostatic contribution to φ − 1, namely ½·d(gelu)/du − gelu/(2u), equals helu = −(Aa/u)·(1 + √u − 1/(1 + √u) − 2·ln(1 + √u)). -/
theorem electrostatic_term_of_osmotic_coefficient (u Aa gelu helu : ℝ) (hu : 0 < u) (hAa : 0 < Aa)
    (egelu : gelu = (-4) * Aa * (u / 2 - √u + log (1 + √u)))
    (ehelu : helu = (-(Aa / u)) * (1 + √u - 1 / (1 + √u) - 2 * log (1 + √u))) :
    deriv (fun u ↦ (-4) * Aa * (u / 2 - √u + log (1 + √u))) u / 2 - gelu / (2 * u) = helu := by
  subst ehelu egelu
  have hder : HasDerivAt (fun u ↦ (-4) * Aa * (u / 2 - √u + log (1 + √u))) _ u :=
    ((((hasDerivAt_id' _).div_const 2).fun_sub ((hasDerivAt_id' _).sqrt (by positivity))).fun_add ((((hasDerivAt_id' _).sqrt (by positivity)).const_add 1).log (by positivity))).const_mul ((-4) * Aa)
  rw [hder.deriv]
  grind

/-- With a common anion, gpair equals the electrostatic term plus 2u·(βB·uB + βC·uC) + 2θ·uB·uC. The six pair coefficients enter through the three combinations βB = lMX + (lMM + lXX)/2, βC = lNX + (lNN + lXX)/2 and θ = lMN − (lMM + lNN)/2. -/
theorem common_anion_pair_sum_regrouped (uB uC Aa lMM lNN lXX lMN lMX lNX gpair : ℝ) (huB : 0 < uB) (huC : 0 < uC) (hAa : 0 < Aa)
    (egpair : gpair = (-4) * Aa * ((uB + uC) / 2 - √(uB + uC) + log (1 + √(uB + uC))) + lMM * uB ^ 2 + lNN * uC ^ 2 + lXX * (uB + uC) ^ 2 + 2 * lMN * uB * uC + 2 * lMX * uB * (uB + uC) + 2 * lNX * uC * (uB + uC)) :
    gpair = (-4) * Aa * ((uB + uC) / 2 - √(uB + uC) + log (1 + √(uB + uC))) + 2 * (uB + uC) * ((lMX + (lMM + lXX) / 2) * uB + (lNX + (lNN + lXX) / 2) * uC) + 2 * (lMN - (lMM + lNN) / 2) * uB * uC := by
  subst egpair
  ring

end HarnedSRuleInTheGuggenheim
